import Mathlib

/-!
# Phonon scattering and mass enhancement in the dc conductivity of a metal

Electrons in a metal with a spherical Fermi surface scatter from equilibrium phonons of energy Ω. For a parabolic band, mb is the band mass, kF the Fermi wavenumber and hb is ħ. Energies ω are counted from the chemical potential. fw is the occupation at ω in one direction; fp and fm are the occupations at ω+Ω and ω−Ω in another direction. In equilibrium at temperature T, u = exp(ω/kT), q = exp(Ω/kT) − 1, and f0u and f1u are the Fermi functions at ω and ω+Ω. nb and nq both denote the Bose function at Ω. For low-energy electrons scattered by static defects, Nz, vz and gz are the density of states per spin and volume, the Fermi velocity and the transport scattering rate, all without the phonon mass enhancement 1 + Lz, where Lz is the electron–phonon coupling constant λ.
-/

open Real

namespace PhononScatteringAndMassEnhancementIn

/-- For a parabolic band, two thirds of the density of states per spin times the squared Fermi velocity equals the electron density kF³/(3π²) divided by the band mass. -/
theorem parabolic_band_weight_eq_density_div_mass (kF mb hb : ℝ) (hkF : 0 < kF) (hmb : 0 < mb) (hhb : 0 < hb) :
    2 * (mb * kF / (2 * π ^ 2 * hb ^ 2)) * (hb * kF / mb) ^ 2 / 3 = kF ^ 3 / (3 * π ^ 2) / mb := by
  field_simp

/-- The derivative of scattering in minus scattering out at ω, without the coupling prefactor, with respect to the occupation at ω+Ω is the Bose function plus one minus the occupation at ω. -/
theorem deriv_net_scattering_wrt_upper_occupation (fw fp fm nb : ℝ) (hfw : 0 < fw) (hfp : 0 < fp) (hfm : 0 < fm) (hnb : 0 < nb) :
    deriv (fun fp ↦ (1 - fw) * ((nb + 1) * fp + nb * fm) - fw * ((nb + 1) * (1 - fm) + nb * (1 - fp))) fp = nb + 1 - fw := by
  have hder : HasDerivAt (fun fp ↦ (1 - fw) * ((nb + 1) * fp + nb * fm) - fw * ((nb + 1) * (1 - fm) + nb * (1 - fp))) _ fp :=
    ((((hasDerivAt_id' _).const_mul (nb + 1)).add_const (nb * fm)).const_mul (1 - fw)).fun_sub (((((hasDerivAt_id' _).const_sub 1).const_mul nb).const_add ((nb + 1) * (1 - fm))).const_mul fw)
  rw [hder.deriv]
  ring

/-- The derivative of scattering in minus scattering out at ω, without the coupling prefactor, with respect to the occupation at ω−Ω is the Bose function plus the occupation at ω. -/
theorem deriv_net_scattering_wrt_lower_occupation (fw fp fm nb : ℝ) (hfw : 0 < fw) (hfp : 0 < fp) (hfm : 0 < fm) (hnb : 0 < nb) :
    deriv (fun fm ↦ (1 - fw) * ((nb + 1) * fp + nb * fm) - fw * ((nb + 1) * (1 - fm) + nb * (1 - fp))) fm = nb + fw := by
  have hder : HasDerivAt (fun fm ↦ (1 - fw) * ((nb + 1) * fp + nb * fm) - fw * ((nb + 1) * (1 - fm) + nb * (1 - fp))) _ fm :=
    ((((hasDerivAt_id' _).const_mul nb).const_add ((nb + 1) * fp)).const_mul (1 - fw)).fun_sub (((((hasDerivAt_id' _).const_sub 1).const_mul (nb + 1)).add_const (nb * (1 - fp))).const_mul fw)
  rw [hder.deriv]
  ring

/-- With f the Fermi function and n the Bose function at Ω, the product f(ω+Ω)[1 − f(ω+Ω)][n + 1 − f(ω)] equals the phonon-absorption weight n f(ω)[1 − f(ω+Ω)]. -/
theorem scattering_in_coefficient_detailed_balance (u q f0u f1u nq : ℝ) (hu : 0 < u) (hq : 0 < q) (ef0u : f0u = 1 / (u + 1))
    (ef1u : f1u = 1 / (u * (1 + q) + 1)) (enq : nq = 1 / q) :
    f1u * (1 - f1u) * (nq + 1 - f0u) = nq * f0u * (1 - f1u) := by
  subst enq ef1u ef0u
  field_simp
  ring

/-- With f the Fermi function and n the Bose function at Ω, the product f(ω)[1 − f(ω)][n + f(ω+Ω)] equals the phonon-absorption weight n f(ω)[1 − f(ω+Ω)]. -/
theorem scattering_out_coefficient_detailed_balance (u q f0u f1u nq : ℝ) (hu : 0 < u) (hq : 0 < q) (ef0u : f0u = 1 / (u + 1))
    (ef1u : f1u = 1 / (u * (1 + q) + 1)) (enq : nq = 1 / q) :
    f0u * (1 - f0u) * (nq + f1u) = nq * f0u * (1 - f1u) := by
  subst enq ef1u ef0u
  field_simp
  ring

/-- The density of states times the squared velocity over the scattering rate keeps its bare value when the density of states is multiplied by 1 + λ and the velocity and the rate are each divided by 1 + λ. -/
theorem mass_enhancement_cancels_in_conductivity_ratio (Nz vz gz Lz : ℝ) (hNz : 0 < Nz) (hvz : 0 < vz) (hgz : 0 < gz) (hLz : 0 < Lz) :
    Nz * (1 + Lz) * (vz / (1 + Lz)) ^ 2 / (gz / (1 + Lz)) = Nz * vz ^ 2 / gz := by
  field_simp

end PhononScatteringAndMassEnhancementIn
